import Mathlib

/-!
# Box-shaped and single-layer crystal nuclei on a non-wetted substrate

A strain-free crystal nucleates on a flat substrate as a box with a square base of side L and height H. Edge and corner energies are zero. The top and side faces have surface free energy gam per area. D > 0 is 2·gam minus the adhesion energy per area. The crystal has layers of height a, with area s per atom in a layer. The chemical potential of a reservoir atom minus that of a bulk crystal atom is mu, and g = mu/(s·a). The free energy of forming the box is −g·L²·H + D·L² + 4·gam·L·H. A barrier at fixed height is the maximum of this free energy over L, which exists for g·H > D. The scaled driving force is x = mu/(s·D), n is the number of layers, and barriers written in x are in units of 4·gam²·a²/D.
-/

open Real

namespace BoxShapedAndSingleLayerCrystal

/-- A box of height H and side 2·gam·H/(g·H − D) has the formation free energy 4·gam²·H²/(g·H − D). -/
theorem box_free_energy_at_critical_side (H gam D g : ℝ) (hH : 0 < H) (hgam : 0 < gam) (hD : 0 < D) (hg : 0 < g)
    (hne : g * H - D ≠ 0) :
    (-g) * (2 * gam * H / (g * H - D)) ^ 2 * H + D * (2 * gam * H / (g * H - D)) ^ 2 + 4 * gam * (2 * gam * H / (g * H - D)) * H = 4 * gam ^ 2 * H ^ 2 / (g * H - D) := by
  field_simp
  ring

/-- The derivative of the fixed-height barrier 4·gam²·H²/(g·H − D) with respect to the height H is 4·gam²·H·(g·H − 2·D)/(g·H − D)². -/
theorem deriv_fixed_height_barrier_wrt_height (H gam D g : ℝ) (hH : 0 < H) (hgam : 0 < gam) (hD : 0 < D) (hg : 0 < g)
    (hne : g * H - D ≠ 0) (hne1 : (g * H - D) ^ 2 ≠ 0) :
    deriv (fun H ↦ 4 * gam ^ 2 * H ^ 2 / (g * H - D)) H = 4 * gam ^ 2 * H * (g * H - 2 * D) / (g * H - D) ^ 2 := by
  have hder : HasDerivAt (fun H ↦ 4 * gam ^ 2 * H ^ 2 / (g * H - D)) _ H :=
    (((hasDerivAt_id' _).fun_pow 2).const_mul (4 * gam ^ 2)).fun_div (((hasDerivAt_id' _).const_mul g).sub_const D) hne
  rw [hder.deriv]
  ring

/-- A box of side 4·gam/g and height 2·D/g has the formation free energy 16·gam²·D/g². -/
theorem free_energy_of_critical_box (gam D g : ℝ) (hgam : 0 < gam) (hD : 0 < D) (hg : 0 < g) :
    (-g) * (4 * gam / g) ^ 2 * (2 * D / g) + D * (4 * gam / g) ^ 2 + 4 * gam * (4 * gam / g) * (2 * D / g) = 16 * gam ^ 2 * D / g ^ 2 := by
  field_simp
  ring

/-- The formation free energy of a single-layer nucleus has zero derivative with respect to its side L at L = 2·gam·a·s/(mu − s·D). -/
theorem single_layer_free_energy_stationary_at_critical_side (gam D a s mu : ℝ) (hgam : 0 < gam) (hD : 0 < D) (ha : 0 < a) (hs : 0 < s) (hmu : 0 < mu)
    (hne : mu - s * D ≠ 0) :
    deriv (fun L ↦ (-(mu / s - D)) * L ^ 2 + 4 * gam * a * L) (2 * gam * a * s / (mu - s * D)) = 0 := by
  have hder : HasDerivAt (fun L ↦ (-(mu / s - D)) * L ^ 2 + 4 * gam * a * L) _ (2 * gam * a * s / (mu - s * D)) :=
    (((hasDerivAt_id' _).fun_pow 2).const_mul (-(mu / s - D))).fun_add ((hasDerivAt_id' _).const_mul (4 * gam * a))
  rw [hder.deriv]
  grind

/-- A single-layer nucleus of side 2·gam·a·s/(mu − s·D) has the formation free energy 4·gam²·a²·s/(mu − s·D). -/
theorem single_layer_free_energy_at_critical_side (gam D a s mu : ℝ) (hgam : 0 < gam) (hD : 0 < D) (ha : 0 < a) (hs : 0 < s) (hmu : 0 < mu)
    (hne : mu - s * D ≠ 0) :
    (-(mu / s - D)) * (2 * gam * a * s / (mu - s * D)) ^ 2 + 4 * gam * a * (2 * gam * a * s / (mu - s * D)) = 4 * gam ^ 2 * a ^ 2 * s / (mu - s * D) := by
  field_simp
  ring

/-- The single-layer barrier 1/(x − 1) minus the barrier 4/x² of a box with freely variable height equals (x − 2)²/(x²·(x − 1)). -/
theorem single_layer_barrier_sub_free_height_barrier (x : ℝ) (hx : 0 < x) (hne : x - 1 ≠ 0) (hne1 : x ^ 2 * (x - 1) ≠ 0) :
    1 / (x - 1) - 4 / x ^ 2 = (x - 2) ^ 2 / (x ^ 2 * (x - 1)) := by
  field_simp
  ring

/-- The barrier of a nucleus with n + 1 layers minus that of one with n layers equals (n·(n + 1)·x − 2·n − 1)/(((n + 1)·x − 1)·(n·x − 1)). -/
theorem barrier_difference_between_successive_layer_numbers (x n : ℝ) (hx : 0 < x) (hn : 0 < n) (hne : (n + 1) * x - 1 ≠ 0) (hne1 : n * x - 1 ≠ 0)
    (hne2 : ((n + 1) * x - 1) * (n * x - 1) ≠ 0) :
    (n + 1) ^ 2 / ((n + 1) * x - 1) - n ^ 2 / (n * x - 1) = (n * (n + 1) * x - 2 * n - 1) / (((n + 1) * x - 1) * (n * x - 1)) := by
  field_simp
  ring

end BoxShapedAndSingleLayerCrystal
